import Mathlib

/-!
# Electron–hole pairs created by a Gaussian pulse at a semiconductor surface

A light pulse, Gaussian in time, enters a semiconductor through a plane surface. Pair creation takes the power aa·I + bb·I² per unit volume from the local irradiance I, with constant aa (one-photon) and bb (two-photon). Each absorption event makes one electron–hole pair; recombination, diffusion and impact ionisation are excluded. Js is the fluence entering the crystal, Tp the full width at half maximum of the irradiance in time, and ww the photon energy. The density of pairs created at the surface is Js/ww · (aa + bb·Js·√(log 2/(2π))/Tp), and xs is its ratio of two-photon to one-photon pairs. q is this density divided by the one-photon density at which both channels contribute equally, and xq is the pair ratio belonging to q. For propagation without dispersion or other losses, Is is the irradiance just inside the surface and beam that at depth zz, at the same local time.
-/

open Real

namespace ElectronHolePairsCreatedByA

/-- At fixed pulse duration, the logarithmic derivative of the surface pair density with respect to the logarithm of the entering fluence is one plus the two-photon share of the pairs. -/
theorem surface_density_log_deriv_fluence (Js Tp aa bb ww xs : ℝ) (hJs : 0 < Js) (hTp : 0 < Tp) (haa : 0 < aa) (hbb : 0 < bb)
    (hww : 0 < ww) (hne : 1 + xs ≠ 0) (exs : xs = bb * Js * √(log 2 / (2 * π)) / (aa * Tp)) :
    Js * deriv (fun Js ↦ log (Js / ww * (aa + bb * Js * √(log 2 / (2 * π)) / Tp))) Js = 1 + xs / (1 + xs) := by
  subst exs
  have hder : HasDerivAt (fun Js ↦ log (Js / ww * (aa + bb * Js * √(log 2 / (2 * π)) / Tp))) _ Js :=
    (((hasDerivAt_id' _).div_const ww).fun_mul (((((hasDerivAt_id' _).const_mul bb).mul_const (√(log 2 / (2 * π)))).div_const Tp).const_add aa)).log (by positivity)
  rw [hder.deriv]
  field_simp

/-- At fixed entering fluence, the logarithmic derivative of the surface pair density with respect to the logarithm of the pulse duration is minus the two-photon share of the pairs. -/
theorem surface_density_log_deriv_duration (Js Tp aa bb ww xs : ℝ) (hJs : 0 < Js) (hTp : 0 < Tp) (haa : 0 < aa) (hbb : 0 < bb)
    (hww : 0 < ww) (hne : 1 + xs ≠ 0) (exs : xs = bb * Js * √(log 2 / (2 * π)) / (aa * Tp)) :
    Tp * deriv (fun Tp ↦ log (Js / ww * (aa + bb * Js * √(log 2 / (2 * π)) / Tp))) Tp = (-xs) / (1 + xs) := by
  subst exs
  have hder : HasDerivAt (fun Tp ↦ log (Js / ww * (aa + bb * Js * √(log 2 / (2 * π)) / Tp))) _ Tp :=
    ((((hasDerivAt_const _ (bb * Js * √(log 2 / (2 * π)))).fun_div (hasDerivAt_id' _) (by positivity)).const_add aa).const_mul (Js / ww)).log (by positivity)
  rw [hder.deriv]
  field_simp
  ring

/-- For a positive scaled density q, the pair ratio (√(1 + 4q) − 1)/2 satisfies the quadratic equation in which the ratio plus its square equals q. -/
theorem pair_ratio_solves_density_equation (q xq : ℝ) (hq : 0 < q) (exq : xq = (√(1 + 4 * q) - 1) / 2) :
    xq + xq ^ 2 = q := by
  subst exq
  grind

/-- The given irradiance profile satisfies the attenuation equation for combined one-photon and two-photon absorption: its derivative with respect to depth is −aa·beam − bb·beam². -/
theorem irradiance_profile_satisfies_attenuation_equation (aa bb zz Is beam : ℝ) (haa : 0 < aa) (hbb : 0 < bb) (hzz : 0 < zz) (hIs : 0 < Is)
    (hne : 1 + bb * Is / aa * (1 - exp ((-aa) * zz)) ≠ 0)
    (ebeam : beam = Is * exp ((-aa) * zz) / (1 + bb * Is / aa * (1 - exp ((-aa) * zz)))) :
    deriv (fun zz ↦ Is * exp ((-aa) * zz) / (1 + bb * Is / aa * (1 - exp ((-aa) * zz)))) zz = (-aa) * beam - bb * beam ^ 2 := by
  subst ebeam
  have hder : HasDerivAt (fun zz ↦ Is * exp ((-aa) * zz) / (1 + bb * Is / aa * (1 - exp ((-aa) * zz)))) _ zz :=
    (((hasDerivAt_id' _).const_mul (-aa)).exp.const_mul Is).fun_div (((((hasDerivAt_id' _).const_mul (-aa)).exp.const_sub 1).const_mul (bb * Is / aa)).const_add 1) hne
  rw [hder.deriv]
  field_simp

end ElectronHolePairsCreatedByA
